import Mathlib

/-!
# Noise gain of a white-preserving colour matrix and its dependence on filter breadth

A matrix whose rows sum to one corrects three colour channels with independent noise of equal variance. A row's variance gain is the sum of its squared entries; x, y and 1−x−y are one row's entries. With diagonal entries 1+2·cc and off-diagonal entries −cc, the gain is Gc.

Each filter passes its own spectral band fully and the other two with transmission tt; dd = 1−tt. Undoing this mixing requires cc = tt/(1−tt), with gain Gt. Under grey light each filter collects bb = 1+2·tt times the N₀ electrons of one band. The noise is Poisson shot noise plus read noise of standard deviation r electrons, and nu = N₀/r².

W = (Gt/bb²)·(1+bb·nu)/(1+nu) is a corrected output's relative variance (variance over squared mean) divided by that of a sensor with tt = 0 and the same exposure and read noise.
-/

open Real

namespace NoiseGainOfAWhitePreserving

/-- For a row whose three entries sum to one, the variance gain equals 1/3 plus the sum of the squared deviations of the entries from 1/3. -/
theorem row_gain_eq_third_add_squared_deviations (x y : ℝ) :
    x ^ 2 + y ^ 2 + (1 - x - y) ^ 2 = 1 / 3 + (x - 1 / 3) ^ 2 + (y - 1 / 3) ^ 2 + (1 - x - y - 1 / 3) ^ 2 := by
  ring

/-- For cc > 0, the variance gain Gc = 1 + 4·cc + 6·cc² equals 6·[(cc + 1/3)² + 1/18]. -/
theorem gain_completed_square (cc Gc : ℝ) (hcc : 0 < cc) (eGc : Gc = 1 + 4 * cc + 6 * cc ^ 2) :
    Gc = 6 * ((cc + 1 / 3) ^ 2 + 1 / 18) := by
  subst eGc
  ring

/-- For tt > 0 and tt ≠ 1, inserting cc = tt/(1 − tt) into the variance gain 1 + 4·cc + 6·cc² gives Gt = (1 + 2·tt + 3·tt²)/(1 − tt)². -/
theorem gain_in_terms_of_filter_transmission (tt Gt : ℝ) (htt : 0 < tt) (hne : (1 - tt) ^ 2 ≠ 0) (hne1 : 1 - tt ≠ 0)
    (eGt : Gt = (1 + 2 * tt + 3 * tt ^ 2) / (1 - tt) ^ 2) :
    1 + 4 * (tt / (1 - tt)) + 6 * (tt / (1 - tt)) ^ 2 = Gt := by
  subst eGt
  field_simp
  ring

/-- At transmission tt = 1 − dd with dd > 0, the variance gain (1 + 2·tt + 3·tt²)/(1 − tt)² equals 6/dd² − 8/dd + 3. -/
theorem gain_in_terms_of_one_minus_transmission (dd : ℝ) (hdd : 0 < dd) (hne : (1 - (1 - dd)) ^ 2 ≠ 0) :
    (1 + 2 * (1 - dd) + 3 * (1 - dd) ^ 2) / (1 - (1 - dd)) ^ 2 = 6 / dd ^ 2 - 8 / dd + 3 := by
  grind

/-- For nu > 0, tt > 0 and tt ≠ 1, the derivative of the relative variance ratio W with respect to the light level nu, at fixed tt, is (Gt/bb²)·2·tt/(1 + nu)². -/
theorem deriv_relative_variance_ratio_wrt_light_level (nu tt Gt bb : ℝ) (hnu : 0 < nu) (htt : 0 < tt) (hne : (1 - tt) ^ 2 ≠ 0)
    (eGt : Gt = (1 + 2 * tt + 3 * tt ^ 2) / (1 - tt) ^ 2) (ebb : bb = 1 + 2 * tt) :
    deriv (fun nu ↦ (1 + 2 * tt + 3 * tt ^ 2) / (1 - tt) ^ 2 / (1 + 2 * tt) ^ 2 * (1 + (1 + 2 * tt) * nu) / (1 + nu)) nu = Gt / bb ^ 2 * 2 * tt / (1 + nu) ^ 2 := by
  subst ebb eGt
  have hder : HasDerivAt (fun nu ↦ (1 + 2 * tt + 3 * tt ^ 2) / (1 - tt) ^ 2 / (1 + 2 * tt) ^ 2 * (1 + (1 + 2 * tt) * nu) / (1 + nu)) _ nu :=
    ((((hasDerivAt_id' _).const_mul (1 + 2 * tt)).const_add 1).const_mul ((1 + 2 * tt + 3 * tt ^ 2) / (1 - tt) ^ 2 / (1 + 2 * tt) ^ 2)).fun_div ((hasDerivAt_id' _).const_add 1) (by positivity)
  rw [hder.deriv]
  ring

/-- For tt > 0 and tt ≠ 1, the relative variance ratio W at nu = 1 is the arithmetic mean of Gt/bb² and Gt/bb, its values in dim and bright light. -/
theorem relative_variance_ratio_midway_at_unit_light_level (tt Gt bb : ℝ) (htt : 0 < tt) (hne : (1 - tt) ^ 2 ≠ 0)
    (eGt : Gt = (1 + 2 * tt + 3 * tt ^ 2) / (1 - tt) ^ 2) (ebb : bb = 1 + 2 * tt) :
    (1 + 2 * tt + 3 * tt ^ 2) / (1 - tt) ^ 2 / (1 + 2 * tt) ^ 2 * (1 + (1 + 2 * tt) * 1) / (1 + 1) = (Gt / bb ^ 2 + Gt / bb) / 2 := by
  subst ebb eGt
  field_simp
  ring

end NoiseGainOfAWhitePreserving
